import Mathlib

/-!
# Critical field and drift doping from capacitance and voltage at avalanche onset in a silicon UMOSFET

At the planar trench bottom of an unshielded silicon UMOSFET, the oxide lies in series with a depleted drift layer. The donors are uniform and fully ionized, the depletion edge is abrupt and lies within the drift layer, and flat-band voltage, interface charge and inversion charge are zero. Avalanche starts when the peak silicon field reaches the critical field.

q is the elementary charge, n the donor density, eps the absolute permittivity of silicon, w the depletion width and g the oxide capacitance per area. At depletion width w, vf is the drain-to-gate voltage and sf the reciprocal of the total capacitance per area. At avalanche onset, v is the drain-to-gate voltage and a the total capacitance per area; nf and ef are the donor density and the critical field inferred from v, a and g.
-/

open Real

namespace CriticalFieldAndDriftDopingFrom

/-- Twice the drain-to-gate voltage, divided by the silicon permittivity times the sum of the reciprocal total and oxide capacitances per area, equals the peak silicon field q n w / eps. -/
theorem peak_silicon_field_from_voltage_and_capacitances (q n eps w g sf vf : ℝ) (hq : 0 < q) (hn : 0 < n) (heps : 0 < eps) (hw : 0 < w)
    (hg : 0 < g) (esf : sf = 1 / g + w / eps)
    (evf : vf = q * n * w ^ 2 / (2 * eps) + q * n * w / g) :
    2 * vf / (eps * (sf + 1 / g)) = q * n * w / eps := by
  subst evf esf
  field_simp
  ring

/-- The relative sensitivity (logarithmic derivative) of the inferred donor density to the avalanche-onset voltage is 1, with both capacitances held fixed. -/
theorem relative_sensitivity_of_doping_to_onset_voltage (q eps g v a nf : ℝ) (hq : 0 < q) (heps : 0 < eps) (hg : 0 < g) (hv : 0 < v) (ha : 0 < a)
    (hne : q * eps * (1 / a ^ 2 - 1 / g ^ 2) ≠ 0) (hne1 : nf ≠ 0)
    (enf : nf = 2 * v / (q * eps * (1 / a ^ 2 - 1 / g ^ 2))) :
    v * deriv (fun v ↦ 2 * v / (q * eps * (1 / a ^ 2 - 1 / g ^ 2))) v / nf = 1 := by
  subst enf
  have hder : HasDerivAt (fun v ↦ 2 * v / (q * eps * (1 / a ^ 2 - 1 / g ^ 2))) _ v :=
    ((hasDerivAt_id' _).const_mul 2).div_const (q * eps * (1 / a ^ 2 - 1 / g ^ 2))
  rw [hder.deriv]
  grind

/-- The relative sensitivity of the inferred critical field to the avalanche-onset voltage is 1, with both capacitances held fixed. -/
theorem relative_sensitivity_of_critical_field_to_onset_voltage (eps g v a ef : ℝ) (heps : 0 < eps) (hg : 0 < g) (hv : 0 < v) (ha : 0 < a)
    (eef : ef = 2 * v / (eps * (1 / a + 1 / g))) :
    v * deriv (fun v ↦ 2 * v / (eps * (1 / a + 1 / g))) v / ef = 1 := by
  subst eef
  have hder : HasDerivAt (fun v ↦ 2 * v / (eps * (1 / a + 1 / g))) _ v :=
    ((hasDerivAt_id' _).const_mul 2).div_const (eps * (1 / a + 1 / g))
  rw [hder.deriv]
  field_simp

/-- The relative sensitivity of the inferred critical field to the total capacitance at onset is 1/(1 + ρ), where ρ = a/g is the ratio of that capacitance to the oxide capacitance. The onset voltage and the oxide capacitance are held fixed. -/
theorem relative_sensitivity_of_critical_field_to_onset_capacitance (eps g v a ef : ℝ) (heps : 0 < eps) (hg : 0 < g) (hv : 0 < v) (ha : 0 < a)
    (eef : ef = 2 * v / (eps * (1 / a + 1 / g))) :
    a * deriv (fun a ↦ 2 * v / (eps * (1 / a + 1 / g))) a / ef = 1 / (1 + a / g) := by
  subst eef
  have hder : HasDerivAt (fun a ↦ 2 * v / (eps * (1 / a + 1 / g))) _ a :=
    (hasDerivAt_const _ (2 * v)).fun_div ((((hasDerivAt_const _ 1).fun_div (hasDerivAt_id' _) (by positivity)).add_const (1 / g)).const_mul eps) (by positivity)
  rw [hder.deriv]
  field_simp
  ring

/-- The relative sensitivity of the inferred critical field to the oxide capacitance is ρ/(1 + ρ), where ρ = a/g is the ratio of the total capacitance at onset to the oxide capacitance. The onset voltage and the total capacitance are held fixed. -/
theorem relative_sensitivity_of_critical_field_to_oxide_capacitance (eps g v a ef : ℝ) (heps : 0 < eps) (hg : 0 < g) (hv : 0 < v) (ha : 0 < a)
    (eef : ef = 2 * v / (eps * (1 / a + 1 / g))) :
    g * deriv (fun g ↦ 2 * v / (eps * (1 / a + 1 / g))) g / ef = a / g / (1 + a / g) := by
  subst eef
  have hder : HasDerivAt (fun g ↦ 2 * v / (eps * (1 / a + 1 / g))) _ g :=
    (hasDerivAt_const _ (2 * v)).fun_div ((((hasDerivAt_const _ 1).fun_div (hasDerivAt_id' _) (by positivity)).const_add (1 / a)).const_mul eps) (by positivity)
  rw [hder.deriv]
  field_simp
  ring

end CriticalFieldAndDriftDopingFrom
